import Mathlib

/-!
# Two algebraic identities for the power spectrum of multi-cell upsets in an SRAM row

A heavy ion flips a contiguous run of L cells in an unbounded SRAM row. The length is assumed to be geometric, P(L = l) = (1 − q)·q^(l−1) for l ≥ 1, where q, with 0 < q < 1, is the fraction of events that flip more than one cell. The variable th is the spatial wavenumber of the error pattern, in radians per column. With D = 1 − 2q·cos(th) + q², the average of cos(L·th) over events is (1 − q)(cos(th) − q)/D, and the mean power spectrum is (1 + q)/D. These formulas are background and are not proved here. To invert the spectrum, one substitutes z = exp(i·th), so that 2·cos(th) = z + 1/z. In the second theorem, however, z is a positive real variable.
-/

open Real

namespace TwoAlgebraicIdentitiesForThePower

/-- For q > 0, th > 0 and D = 1 − 2q·cos(th) + q² ≠ 0, one minus (1 − q)(cos(th) − q)/D, the expression for the average of cos(L·th), equals (1 + q)(1 − cos(th))/D. -/
theorem one_sub_mean_cosine_expression_eq (q th : ℝ) (hq : 0 < q) (hth : 0 < th) (hne : 1 - 2 * q * cos th + q ^ 2 ≠ 0) :
    1 - (1 - q) * (cos th - q) / (1 - 2 * q * cos th + q ^ 2) = (1 + q) * (1 - cos th) / (1 - 2 * q * cos th + q ^ 2) := by
  grind

/-- For q > 0 and real z > 0, the denominator of the mean power spectrum with z + 1/z in place of 2·cos(th), namely 1 − q(z + 1/z) + q², equals (1 − qz)(z − q)/z. -/
theorem spectrum_denominator_factorization_for_positive_real_z (q z : ℝ) (hq : 0 < q) (hz : 0 < z) :
    1 - q * (z + 1 / z) + q ^ 2 = (1 - q * z) * (z - q) / z := by
  field_simp
  ring

end TwoAlgebraicIdentitiesForThePower
